import Mathlib

/-!
# Residual gap voltage of an oxidised wafer on a leaky electrostatic chuck

A grounded silicon wafer with backside oxide rests on a chuck with a slightly conducting dielectric. Dielectric (resistance r1, capacitance c1) and gap (gas plus oxide: contact resistance r2, capacitance c2) are two parallel RC elements in series, ohmic and initially uncharged, with uniform fields. The gap voltage is the potential of the dielectric surface. The electrode is held at voltage v for a time t, when the gap voltage has reached f, and is then grounded, which changes the gap voltage by −v·c1/(c1 + c2). T1 is the relaxation time.

The gas layer has thickness y; the oxide has thickness w and relative permittivity k; q = ε₀A, with A the wafer area. In the force theorem alone, v is the gap voltage. Resistances, capacitances, v, t, y, w, k and q are positive.
-/

open Real

namespace ResidualGapVoltageOfAnOxidised

/-- The gas layer, of capacitance q/y, and the oxide, of capacitance k·q/w, have the series capacitance q/(y + w/k). -/
theorem gas_and_oxide_series_capacitance (y w k q : ℝ) (hy : 0 < y) (hw : 0 < w) (hk : 0 < k) (hq : 0 < q) :
    1 / (y / q + w / (k * q)) = q / (y + w / k) := by
  field_simp

/-- At the steady gap voltage v·r2/(r1 + r2), the net charge on the dielectric surface equals the total capacitance c1 + c2 times v·(r2/(r1 + r2) − c1/(c1 + c2)), the residual gap voltage just after grounding. -/
theorem steady_surface_charge_eq_total_capacitance_mul_residual_voltage (r1 r2 c1 c2 v : ℝ) (hr1 : 0 < r1) (hr2 : 0 < r2) (hc1 : 0 < c1) (hc2 : 0 < c2)
    (hv : 0 < v) :
    c2 * v * r2 / (r1 + r2) - c1 * (v - v * r2 / (r1 + r2)) = (c1 + c2) * v * (r2 / (r1 + r2) - c1 / (c1 + c2)) := by
  field_simp
  ring

/-- The resistive share r2/(r1 + r2) minus the capacitive share c1/(c1 + c2) equals the difference r2·c2 − r1·c1 of the RC times of gap and dielectric, divided by (r1 + r2)(c1 + c2). -/
theorem residual_voltage_ratio_over_common_denominator (r1 r2 c1 c2 : ℝ) (hr1 : 0 < r1) (hr2 : 0 < r2) (hc1 : 0 < c1) (hc2 : 0 < c2) :
    r2 / (r1 + r2) - c1 / (c1 + c2) = (r2 * c2 - r1 * c1) / ((r1 + r2) * (c1 + c2)) := by
  field_simp
  ring

/-- For the gap capacitance C = q/(y + w/k) and gap voltage v, the virtual-work expression −(v²/2)·dC/dy for the attractive force equals q·v²/(2(y + w/k)²). -/
theorem clamping_force_from_capacitance_derivative (v y w k q : ℝ) (hv : 0 < v) (hy : 0 < y) (hw : 0 < w) (hk : 0 < k) (hq : 0 < q) :
    (-deriv (fun y ↦ q / (y + w / k)) y) * v ^ 2 / 2 = q * v ^ 2 / (2 * (y + w / k) ^ 2) := by
  have hder : HasDerivAt (fun y ↦ q / (y + w / k)) _ y :=
    (hasDerivAt_const _ q).fun_div ((hasDerivAt_id' _).add_const (w / k)) (by positivity)
  rw [hder.deriv]
  field_simp
  ring

/-- If the gap voltage relaxes exponentially from its capacitive to its resistive share of v with time constant T1 = (c1 + c2)/(1/r1 + 1/r2), its value at time t plus the grounding step equals v·(r2/(r1 + r2) − c1/(c1 + c2))·(1 − exp(−t/T1)). -/
theorem residual_voltage_after_finite_clamping (r1 r2 c1 c2 v t T1 f : ℝ) (hr1 : 0 < r1) (hr2 : 0 < r2) (hc1 : 0 < c1) (hc2 : 0 < c2)
    (hv : 0 < v) (ht : 0 < t) (eT1 : T1 = (c1 + c2) / (1 / r1 + 1 / r2))
    (ef : f = v * (r2 / (r1 + r2) + (c1 / (c1 + c2) - r2 / (r1 + r2)) * exp ((-t) / T1))) :
    f - v * c1 / (c1 + c2) = v * (r2 / (r1 + r2) - c1 / (c1 + c2)) * (1 - exp ((-t) / T1)) := by
  subst ef eT1
  ring

/-- The derivative of the resistive share r2/(r1 + r2) with respect to the gap resistance r2 is r1/(r1 + r2)². -/
theorem resistive_share_deriv_wrt_gap_resistance (r1 r2 : ℝ) (hr1 : 0 < r1) (hr2 : 0 < r2) :
    deriv (fun r2 ↦ r2 / (r1 + r2)) r2 = r1 / (r1 + r2) ^ 2 := by
  have hder : HasDerivAt (fun r2 ↦ r2 / (r1 + r2)) _ r2 :=
    (hasDerivAt_id' _).fun_div ((hasDerivAt_id' _).const_add r1) (by positivity)
  rw [hder.deriv]
  ring

/-- The derivative of the relaxation time (c1 + c2)/(1/r1 + 1/r2) with respect to the gap resistance r2 is (c1 + c2)·r1²/(r1 + r2)². -/
theorem relaxation_time_deriv_wrt_gap_resistance (r1 r2 c1 c2 : ℝ) (hr1 : 0 < r1) (hr2 : 0 < r2) (hc1 : 0 < c1) (hc2 : 0 < c2) :
    deriv (fun r2 ↦ (c1 + c2) / (1 / r1 + 1 / r2)) r2 = (c1 + c2) * r1 ^ 2 / (r1 + r2) ^ 2 := by
  have hder : HasDerivAt (fun r2 ↦ (c1 + c2) / (1 / r1 + 1 / r2)) _ r2 :=
    (hasDerivAt_const _ (c1 + c2)).fun_div (((hasDerivAt_const _ 1).fun_div (hasDerivAt_id' _) (by positivity)).const_add (1 / r1)) (by positivity)
  rw [hder.deriv]
  field_simp
  ring

end ResidualGapVoltageOfAnOxidised
